import Mathlib

/-!
# Excess polarisability of a sphere and of an empty cavity in a solvent

Dispersion forces between solutes involve their excess polarisability aa = (1/4π)∂ε/∂n1 at n1 = 0, where ε is the solution's permittivity and n1 the solute number density. Units are Gaussian, fields electrostatic, media linear, local and isotropic. The solvent has permittivity em. A spherical solute has radius Rr and permittivity es; s is the distance from its centre, and Ein the inner field divided by the uniform applied field E₀. Potentials are divided by E₀cosθ, θ being the angle from that field.

At imaginary frequency ix, emc is the permittivity of a solvent with one resonance (strength f, frequency w0); Om2 is the squared resonance frequency of an empty cavity in it. With x in units of a shared resonance frequency, emu and esu are model solvent and sphere permittivities; bu1 and bu2 are the excess polarisabilities of sphere and cavity, divided by emu·radius³.
-/

open Real

namespace ExcessPolarisabilityOfASphereAnd

/-- For a solution of permittivity ε = em + 4π·n1·aa, the contrast with the pure solvent, (ε − em)/(ε + em), has derivative 2π·aa/em with respect to the solute density at n1 = 0. -/
theorem dielectric_contrast_slope_at_zero_density (aa em : ℝ) (haa : 0 < aa) (hem : 0 < em) (hne : 2 * em + 4 * π * 0 * aa ≠ 0) :
    deriv (fun n1 ↦ 4 * π * n1 * aa / (2 * em + 4 * π * n1 * aa)) 0 = 2 * π * aa / em := by
  have hder : HasDerivAt (fun n1 ↦ 4 * π * n1 * aa / (2 * em + 4 * π * n1 * aa)) _ 0 :=
    (((hasDerivAt_id' _).const_mul (4 * π)).mul_const aa).fun_div ((((hasDerivAt_id' _).const_mul (4 * π)).mul_const aa).const_add (2 * em)) (by positivity)
  rw [hder.deriv]
  field_simp
  ring

/-- With dipole coefficient b = Rr³(es − em)/(es + 2em) and Ein = 3em/(es + 2em), the outer potential −s + b/s² equals the inner potential −Ein·s at the sphere's surface s = Rr. -/
theorem sphere_potential_continuous_at_surface (em es Rr Ein : ℝ) (hem : 0 < em) (hes : 0 < es) (hRr : 0 < Rr)
    (eEin : Ein = 3 * em / (es + 2 * em)) :
    (-Rr) + Rr ^ 3 * (es - em) / (es + 2 * em) / Rr ^ 2 = (-Ein) * Rr := by
  subst eEin
  field_simp
  ring

/-- With b = Rr³(es − em)/(es + 2em) and Ein = 3em/(es + 2em), em times the radial derivative of the outer potential −s + b/s² equals −es·Ein at s = Rr. That is, the normal displacement is continuous at the sphere's surface. -/
theorem sphere_normal_displacement_continuous_at_surface (em es Rr Ein : ℝ) (hem : 0 < em) (hes : 0 < es) (hRr : 0 < Rr)
    (eEin : Ein = 3 * em / (es + 2 * em)) :
    em * deriv (fun s ↦ (-s) + Rr ^ 3 * (es - em) / (es + 2 * em) / s ^ 2) Rr = (-es) * Ein := by
  subst eEin
  have hder : HasDerivAt (fun s ↦ (-s) + Rr ^ 3 * (es - em) / (es + 2 * em) / s ^ 2) _ Rr :=
    (hasDerivAt_id' _).fun_neg.fun_add ((hasDerivAt_const _ (Rr ^ 3 * (es - em) / (es + 2 * em))).fun_div ((hasDerivAt_id' _).fun_pow 2) (by positivity))
  rw [hder.deriv]
  field_simp
  ring

/-- Take the permittivity of a dilute solution of spheres to be em + (4π·n1·Rr³/3)(es − em)·3em/(es + 2em). Its derivative with respect to n1, divided by 4π, gives the excess polarisability em·Rr³(es − em)/(es + 2em). -/
theorem sphere_excess_polarisability_from_dilute_permittivity (n1 em es Rr : ℝ) (hn1 : 0 < n1) (hem : 0 < em) (hes : 0 < es) (hRr : 0 < Rr) :
    deriv (fun n1 ↦ em + 4 * π * n1 * Rr ^ 3 / 3 * (es - em) * (3 * em / (es + 2 * em))) n1 / (4 * π) = em * Rr ^ 3 * (es - em) / (es + 2 * em) := by
  have hder : HasDerivAt (fun n1 ↦ em + 4 * π * n1 * Rr ^ 3 / 3 * (es - em) * (3 * em / (es + 2 * em))) _ n1 :=
    ((((((hasDerivAt_id' _).const_mul (4 * π)).mul_const (Rr ^ 3)).div_const 3).mul_const (es - em)).mul_const (3 * em / (es + 2 * em))).const_add em
  rw [hder.deriv]
  field_simp

/-- For an empty cavity in a solvent with emc = 1 + f·w0²/(w0² + x²), the dipole factor (1 − emc)/(1 + 2emc) has the single-resonance form −g·Om2/(Om2 + x²), with g = f/(3 + 2f) and Om2 = w0²(1 + 2f/3). -/
theorem cavity_response_in_single_resonance_solvent (f w0 x Om2 emc : ℝ) (hf : 0 < f) (hw0 : 0 < w0) (hx : 0 < x)
    (eOm2 : Om2 = w0 ^ 2 * (1 + 2 * f / 3)) (eemc : emc = 1 + f * w0 ^ 2 / (w0 ^ 2 + x ^ 2)) :
    (1 - emc) / (1 + 2 * emc) = (-(f / (3 + 2 * f))) * Om2 / (Om2 + x ^ 2) := by
  subst eemc eOm2
  field_simp
  ring

/-- Let solvent and sphere each have one resonance at the same frequency, with strengths 1 and 4 respectively. For x > 0, the product of the reduced excess polarisabilities of the sphere and of an empty cavity equals the negative quantity −1/(3(x² + 3)(x² + 5/3)). -/
theorem sphere_cavity_response_product_in_shared_resonance_model (x emu esu bu1 bu2 : ℝ) (hx : 0 < x) (eemu : emu = 1 + 1 / (1 + x ^ 2))
    (eesu : esu = 1 + 4 / (1 + x ^ 2)) (ebu1 : bu1 = (esu - emu) / (esu + 2 * emu))
    (ebu2 : bu2 = (1 - emu) / (1 + 2 * emu)) :
    bu1 * bu2 = (-1) / (3 * (x ^ 2 + 3) * (x ^ 2 + 5 / 3)) := by
  subst ebu2 ebu1 eesu eemu
  field_simp
  ring

end ExcessPolarisabilityOfASphereAnd
